import Mathlib

/-!
# Voigt and Reuss shear averages of a cubic crystal

A cubic crystal has positive definite stiffness C, with Voigt constants x11 = C₁₁, x12 = C₁₂ and ts = C₄₄, and compliance S = C⁻¹. The bulk modulus ks = K, the shear modulus gs = G′ = (C₁₁ − C₁₂)/2 and ts are positive, with C₁₁ = K + 4G′/3 and C₁₂ = K − 2G′/3. The anisotropy is dls = Δ = C₁₁ − C₁₂ − 2C₄₄.

Uniform averaging over rotations, ⟨·⟩, gives ⟨C⟩ the Voigt shear modulus gvs = G_V = (2G′ + 3C₄₄)/5 and ⟨S⟩ the Reuss shear modulus grs = G_R = 5/(2/G′ + 3/C₄₄). The eigenvalues of C are 3K, 2G′ (twice) and 2C₄₄ (three times); those of ⟨C⟩ are 3K and 2G_V (five times). These facts are taken as given; the theorems are algebraic identities between the moduli.
-/

open Real

namespace VoigtAndReussShearAveragesOf

/-- The shear part of the trace of the compliance, 1/G′ + 3/(2C₄₄), minus that of the inverse of the averaged stiffness, 5/(2G_V), equals 3Δ²/(20 G_V G′ C₄₄). -/
theorem compliance_trace_excess_over_inverse_averaged_stiffness (ks gs ts x11 x12 dls gvs : ℝ) (hks : 0 < ks) (hgs : 0 < gs) (hts : 0 < ts)
    (ex11 : x11 = ks + 4 * gs / 3) (ex12 : x12 = ks - 2 * gs / 3)
    (edls : dls = x11 - x12 - 2 * ts) (egvs : gvs = (2 * gs + 3 * ts) / 5) :
    1 / gs + 3 / (2 * ts) - 5 / (2 * gvs) = 3 * dls ^ 2 / (20 * gvs * gs * ts) := by
  subst egvs edls ex12 ex11
  field_simp
  ring

/-- The ratio of the Voigt to the Reuss shear modulus of a cubic crystal is G_V/G_R = 1 + 3Δ²/(50 G′ C₄₄). -/
theorem voigt_to_reuss_shear_modulus_ratio (ks gs ts x11 x12 dls grs gvs : ℝ) (hks : 0 < ks) (hgs : 0 < gs) (hts : 0 < ts)
    (ex11 : x11 = ks + 4 * gs / 3) (ex12 : x12 = ks - 2 * gs / 3)
    (edls : dls = x11 - x12 - 2 * ts) (egrs : grs = 5 / (2 / gs + 3 / ts))
    (egvs : gvs = (2 * gs + 3 * ts) / 5) :
    gvs / grs = 1 + 3 * dls ^ 2 / (50 * gs * ts) := by
  subst egvs egrs edls ex12 ex11
  field_simp
  ring

end VoigtAndReussShearAveragesOf
